import Mathlib

/-!
# Plasma surface waves: planar dispersion relation and power balance along a column

An electromagnetic surface wave is guided by a plasma. The first theorem concerns a planar interface without collisions: −e is the relative permittivity of the plasma and d that of the adjoining dielectric. Squared wavenumbers and squared decay rates are in units of (ω/c)², with ω the angular frequency and c the speed of light.

The other theorems concern a plasma column of radius a, with y the distance from the launcher. The electron density is uniform over the cross-section and is taken as n = ns − Cs·y, so ns is its value at the launcher. Each electron absorbs the power th. The wave amplitude has the local attenuation coefficient α = Cs/n, and the wave power is taken as P = th·π·a²·n²/(2·Cs).
-/

open Real

namespace PlasmaSurfaceWavesPlanarDispersionRelation

/-- The squared wavenumber e·d/(e − d) satisfies the squared field-matching condition at the planar interface, written without fractions: e² times the squared decay rate in the dielectric equals d² times the squared decay rate in the plasma. -/
theorem planar_wavenumber_satisfies_squared_interface_condition (e d : ℝ) (he : 0 < e) (hd : 0 < d) (hne : e - d ≠ 0) :
    e ^ 2 * (e * d / (e - d) - d) = d ^ 2 * (e * d / (e - d) + e) := by
  field_simp
  ring

/-- With the linear density profile, the derivative of the wave power P with respect to y is −th·π·a²·n, minus the power absorbed by the electrons per unit length. -/
theorem deriv_wave_power_eq_neg_absorbed_power_per_length (y th a Cs ns : ℝ) (hy : 0 < y) (hth : 0 < th) (ha : 0 < a) (hCs : 0 < Cs) (hns : 0 < ns) :
    deriv (fun y ↦ th * π * a ^ 2 * (ns - Cs * y) ^ 2 / (2 * Cs)) y = (-th) * π * a ^ 2 * (ns - Cs * y) := by
  have hder : HasDerivAt (fun y ↦ th * π * a ^ 2 * (ns - Cs * y) ^ 2 / (2 * Cs)) _ y :=
    (((((hasDerivAt_id' _).const_mul Cs).const_sub ns).fun_pow 2).const_mul (th * π * a ^ 2)).div_const (2 * Cs)
  rw [hder.deriv]
  field_simp
  ring

/-- Where the density n is not zero, the attenuation loss per unit length, 2·α·P, equals the power th·π·a²·n absorbed by the electrons per unit length. -/
theorem attenuation_loss_eq_absorbed_power_per_length (y th a Cs ns : ℝ) (hy : 0 < y) (hth : 0 < th) (ha : 0 < a) (hCs : 0 < Cs) (hns : 0 < ns)
    (hne : ns - Cs * y ≠ 0) :
    2 * (Cs / (ns - Cs * y)) * th * π * a ^ 2 * (ns - Cs * y) ^ 2 / (2 * Cs) = th * π * a ^ 2 * (ns - Cs * y) := by
  field_simp

end PlasmaSurfaceWavesPlanarDispersionRelation
